import Mathlib

/-!
# Singlet levels of a stressed e² defect centre

Two electrons occupy an e doublet of a point defect in a semiconductor, with C3v symmetry when unstressed. A static stress splits the two orbitals by δ. Spin-orbit coupling and mixing with other configurations are left out, and the orbitals and nuclei are held fixed. Counted from the triplet of the same configuration, the model places the three singlets at 3·Kc − Sc, 2·Kc and 3·Kc + Sc, where Kc is the exchange integral and Sc = √(Kc² + δ²).

The measured energies of the lowest, middle and highest singlet above the triplet are a, b and c3. Kq1 and Sq1 are the values of Kc and Sc obtained from them by a least-squares fit with equal weights. The symbol z is a positive energy added to all three measured values.
-/

open Real

namespace SingletLevelsOfAStressedE

/-- With the fitted values Kq1 and Sq1 inserted in the model levels, the squared deviations of the three measured singlet energies add up to (a − 3b + c3)²/11. -/
theorem sum_of_squared_residuals_of_singlet_fit (a b c3 Kq1 Sq1 : ℝ) (ha : 0 < a) (hb : 0 < b) (hc3 : 0 < c3)
    (eKq1 : Kq1 = (3 * a + 2 * b + 3 * c3) / 22) (eSq1 : Sq1 = (c3 - a) / 2) :
    (a - 3 * Kq1 + Sq1) ^ 2 + (b - 2 * Kq1) ^ 2 + (c3 - 3 * Kq1 - Sq1) ^ 2 = (a - 3 * b + c3) ^ 2 / 11 := by
  subst eSq1 eKq1
  ring

/-- Adding the same energy z to all three measured singlet energies raises the fitted exchange integral by 4z/11. -/
theorem fitted_exchange_integral_shift_under_common_offset (z a b c3 Kq1 : ℝ) (hz : 0 < z) (ha : 0 < a) (hb : 0 < b) (hc3 : 0 < c3)
    (eKq1 : Kq1 = (3 * a + 2 * b + 3 * c3) / 22) :
    (3 * (a + z) + 2 * (b + z) + 3 * (c3 + z)) / 22 - Kq1 = 4 * z / 11 := by
  subst eKq1
  ring

/-- In the model, the spacing between the lower two singlets times the spacing between the upper two equals Sc² − Kc². -/
theorem product_of_singlet_spacings_eq_sq_sub_sq (Kc Sc : ℝ) (hKc : 0 < Kc) (hSc : 0 < Sc) :
    (2 * Kc - (3 * Kc - Sc)) * (3 * Kc + Sc - 2 * Kc) = Sc ^ 2 - Kc ^ 2 := by
  ring

/-- The product of the two measured singlet spacings, (b − a)(c3 − b), has partial derivatives with respect to a, b and c3 whose squares add up to the squares of the two spacings plus the square of their difference. -/
theorem sum_of_squared_derivatives_of_spacing_product (a b c3 : ℝ) (ha : 0 < a) (hb : 0 < b) (hc3 : 0 < c3) :
    (deriv (fun a ↦ (b - a) * (c3 - b)) a) ^ 2 + (deriv (fun b ↦ (b - a) * (c3 - b)) b) ^ 2 + (deriv (fun c3 ↦ (b - a) * (c3 - b)) c3) ^ 2 = (b - a) ^ 2 + (c3 - b) ^ 2 + (c3 - 2 * b + a) ^ 2 := by
  have hder1 : HasDerivAt (fun a ↦ (b - a) * (c3 - b)) _ a :=
    ((hasDerivAt_id' _).const_sub b).mul_const (c3 - b)
  have hder2 : HasDerivAt (fun b ↦ (b - a) * (c3 - b)) _ b :=
    ((hasDerivAt_id' _).sub_const a).fun_mul ((hasDerivAt_id' _).const_sub c3)
  have hder3 : HasDerivAt (fun c3 ↦ (b - a) * (c3 - b)) _ c3 :=
    ((hasDerivAt_id' _).sub_const b).const_mul (b - a)
  rw [hder1.deriv, hder2.deriv, hder3.deriv]
  ring

end SingletLevelsOfAStressedE
